import Mathlib

/-!
# Plasmon parameters from the first photoemission satellite in the G₀W₀ approximation

A core hole couples with strength g to one dispersionless plasmon of energy ω₀ at zero temperature. Energies z are binding energies counted from the unrelaxed level (ħ = 1). In the one-shot G₀W₀ approximation, the self-energy is Σ(z) = g²/(z − ω₀), and G(z) = 1/(z − Σ(z)) has two poles, the main line and one satellite, where Σ(z) = z.

Here dl > 0 is the satellite's distance from the main line, and q > 0 is its area relative to the main line. The fitted parameters, derived for q < 1, are taken as premises: wq = dl·(1 − q)/(1 + q) is the plasmon energy ω₀, and g2q = dl²·q/(1 + q)² is the squared coupling g². The energies zlo = (wq − dl)/2 and zhi = (wq + dl)/2 are the positions of the main line and the satellite.
-/

open Real

namespace PlasmonParametersFromTheFirstPhotoemission

/-- With the fitted parameters, the main-line energy zlo, assumed different from ω₀, satisfies the G₀W₀ pole equation g²/(z − ω₀) = z. -/
theorem main_line_solves_pole_equation (dl q g2q wq zlo : ℝ) (hdl : 0 < dl) (hq : 0 < q) (hne : zlo - wq ≠ 0)
    (eg2q : g2q = dl ^ 2 * q / (1 + q) ^ 2) (ewq : wq = dl * (1 - q) / (1 + q))
    (ezlo : zlo = (wq - dl) / 2) :
    g2q / (zlo - wq) = zlo := by
  subst ezlo ewq eg2q
  field_simp
  ring

/-- With the fitted parameters, the satellite energy zhi, assumed different from ω₀, satisfies the G₀W₀ pole equation g²/(z − ω₀) = z. -/
theorem satellite_solves_pole_equation (dl q g2q wq zhi : ℝ) (hdl : 0 < dl) (hq : 0 < q) (hne : zhi - wq ≠ 0)
    (eg2q : g2q = dl ^ 2 * q / (1 + q) ^ 2) (ewq : wq = dl * (1 - q) / (1 + q))
    (ezhi : zhi = (wq + dl) / 2) :
    g2q / (zhi - wq) = zhi := by
  subst ezhi ewq eg2q
  grind

/-- With the fitted parameters, ω₀² + 4g², the squared separation of the two G₀W₀ poles, equals the square of the satellite distance dl. -/
theorem squared_pole_separation_eq_squared_satellite_distance (dl q g2q wq : ℝ) (hdl : 0 < dl) (hq : 0 < q) (eg2q : g2q = dl ^ 2 * q / (1 + q) ^ 2)
    (ewq : wq = dl * (1 - q) / (1 + q)) :
    wq ^ 2 + 4 * g2q = dl ^ 2 := by
  subst ewq eg2q
  field_simp
  ring

/-- With the fitted parameters, and for ω₀ ≠ 0 and q ≠ 1, the dimensionless coupling g²/ω₀² equals q/(1 − q)², where q is the satellite's relative area. -/
theorem dimensionless_coupling_from_area_ratio (dl q g2q wq : ℝ) (hdl : 0 < dl) (hq : 0 < q) (hne : wq ^ 2 ≠ 0) (hne1 : (1 - q) ^ 2 ≠ 0)
    (eg2q : g2q = dl ^ 2 * q / (1 + q) ^ 2) (ewq : wq = dl * (1 - q) / (1 + q)) :
    g2q / wq ^ 2 = q / (1 - q) ^ 2 := by
  subst ewq eg2q
  field_simp

end PlasmonParametersFromTheFirstPhotoemission
